import Mathlib

/-!
# Surface termination and growth rate of CdTe from Cd and Te₂ beams

CdTe grows from a uniform Cd beam and a uniform Te₂ beam, both constant from time zero. Every surface site ends in Cd or Te. Cd is incorporated only on Te-terminated sites and Te only on Cd-terminated ones; each incorporation switches the site's termination, and incorporated atoms stay. The two atoms of a Te₂ molecule go to different sites.

The effective flux a is the Cd sticking coefficient times the Cd atomic flux; b is the Te sticking coefficient times the Te atomic flux, which is twice the Te₂ molecular flux. Nd is the number of surface sites per area and t the time. The Cd-terminated fraction of the sites is th0 at time zero, thetat at time t and thinf = a / (a + b) in the steady state. The steady growth rate, in CdTe formula units per area and time, is a * b / (a + b).
-/

open Real

namespace SurfaceTerminationAndGrowthRateOf

/-- The Cd-terminated fraction that relaxes exponentially from th0 towards a / (a + b) satisfies the site balance. Its time derivative is the Cd incorporation rate minus the Te incorporation rate, both per area, divided by the site density. -/
theorem cd_terminated_fraction_satisfies_site_balance (a b Nd t th0 thinf thetat : ℝ) (ha : 0 < a) (hb : 0 < b) (hNd : 0 < Nd) (ht : 0 < t)
    (hth0 : 0 < th0) (ethinf : thinf = a / (a + b))
    (ethetat : thetat = thinf + (th0 - thinf) * exp ((-(a + b)) * t / Nd)) :
    deriv (fun t ↦ a / (a + b) + (th0 - a / (a + b)) * exp ((-(a + b)) * t / Nd)) t = (a * (1 - thetat) - b * thetat) / Nd := by
  subst ethetat ethinf
  have hder : HasDerivAt (fun t ↦ a / (a + b) + (th0 - a / (a + b)) * exp ((-(a + b)) * t / Nd)) _ t :=
    ((((hasDerivAt_id' _).const_mul (-(a + b))).div_const Nd).exp.const_mul (th0 - a / (a + b))).const_add (a / (a + b))
  rw [hder.deriv]
  field_simp
  ring

/-- At time zero, the exponential expression for the Cd-terminated fraction equals the initial fraction th0. -/
theorem cd_terminated_fraction_at_time_zero (a b Nd th0 : ℝ) (ha : 0 < a) (hb : 0 < b) (hNd : 0 < Nd) (hth0 : 0 < th0) :
    a / (a + b) + (th0 - a / (a + b)) * exp ((-(a + b)) * 0 / Nd) = th0 := by
  norm_num

/-- The logarithmic derivative of the steady growth rate with respect to the effective Cd flux, ∂ln R/∂ln a at fixed b, is b / (a + b), which is the steady Te-terminated fraction. -/
theorem growth_rate_sensitivity_to_cd_flux (a b : ℝ) (ha : 0 < a) (hb : 0 < b) :
    a * deriv (fun a ↦ log (a * b / (a + b))) a = b / (a + b) := by
  have hder : HasDerivAt (fun a ↦ log (a * b / (a + b))) _ a :=
    (((hasDerivAt_id' _).mul_const b).fun_div ((hasDerivAt_id' _).add_const b) (by positivity)).log (by positivity)
  rw [hder.deriv]
  field_simp
  ring

/-- The logarithmic derivative of the steady growth rate with respect to the effective Te flux, ∂ln R/∂ln b at fixed a, is a / (a + b), which is the steady Cd-terminated fraction. -/
theorem growth_rate_sensitivity_to_te_flux (a b : ℝ) (ha : 0 < a) (hb : 0 < b) :
    b * deriv (fun b ↦ log (a * b / (a + b))) b = a / (a + b) := by
  have hder : HasDerivAt (fun b ↦ log (a * b / (a + b))) _ b :=
    (((hasDerivAt_id' _).const_mul a).fun_div ((hasDerivAt_id' _).const_add a) (by positivity)).log (by positivity)
  rw [hder.deriv]
  field_simp
  ring

end SurfaceTerminationAndGrowthRateOf
